import Mathlib

/-!
# Exponent and kernel identities for a Laughlin point contact at zero temperature

Two counterpropagating edges of a Laughlin state touch at a point contact at zero temperature. The integrable boundary sine-Gordon scattering description is assumed: the bias fills a sea of kinks, and a kink of energy ε is transmitted with probability 1/[1 + (T_B/ε)^pg], where T_B is the contact's energy scale.

Here g is the filling factor ν (physically 1/m with m odd and m ≥ 3; in the theorems a positive real number), pg = 2(1/g − 1) is the transmission exponent, and bg = 1/[2(1 − g)] is the parameter of kink–kink scattering. The kink density obeys a Wiener–Hopf equation with kernel K(s) = sin(π·bg·s)/[2 sin(π·g·bg·s) cos(πs/2)]. The symbol z is the variable of the Mellin–Barnes integral for the transmitted current I, with s = pg·z; here it is real and positive. The zero-frequency noise is S = −(2e/pg) T_B ∂I/∂T_B, with e the elementary charge.
-/

open Real

namespace ExponentAndKernelIdentitiesForA

/-- For a positive filling factor g ≠ 1, the kink scattering parameter bg = 1/[2(1 − g)] satisfies bg − g·bg = 1/2. -/
theorem scattering_parameter_difference_eq_half (g bg : ℝ) (hg : 0 < g) (hne : 2 * (1 - g) ≠ 0) (ebg : bg = 1 / (2 * (1 - g))) :
    bg - g * bg = 1 / 2 := by
  subst ebg
  grind

/-- For a positive filling factor g ≠ 1, the product of g, the scattering parameter bg and the transmission exponent pg equals 1. -/
theorem filling_times_scattering_parameter_times_exponent_eq_one (g bg pg : ℝ) (hg : 0 < g) (hne : 2 * (1 - g) ≠ 0) (ebg : bg = 1 / (2 * (1 - g)))
    (epg : pg = 2 * (1 / g - 1)) :
    g * bg * pg = 1 := by
  subst epg ebg
  grind

/-- For g > 0 and real z > 0, the Wiener–Hopf kernel satisfies 1/[K(pg·z) sin(πz)] = 2 cos[πz(1/g − 1)]/sin(πz/g), provided that none of the denominators vanishes. -/
theorem reciprocal_of_kernel_times_sine_eq_trig_ratio (g z pg : ℝ) (hg : 0 < g) (hz : 0 < z)
    (hne : sin (π * (1 / (2 * (1 - g))) * (pg * z)) / (2 * sin (π * g * (1 / (2 * (1 - g))) * (pg * z)) * cos (π * (pg * z) / 2)) * sin (π * z) ≠ 0)
    (hne1 : 2 * sin (π * g * (1 / (2 * (1 - g))) * (pg * z)) * cos (π * (pg * z) / 2) ≠ 0)
    (hne2 : 2 * (1 - g) ≠ 0) (hne3 : sin (π * z / g) ≠ 0) (epg : pg = 2 * (1 / g - 1)) :
    1 / (sin (π * (1 / (2 * (1 - g))) * (pg * z)) / (2 * sin (π * g * (1 / (2 * (1 - g))) * (pg * z)) * cos (π * (pg * z) / 2)) * sin (π * z)) = 2 * cos (π * z * (1 / g - 1)) / sin (π * z / g) := by
  subst epg
  grind

/-- For a positive filling factor g ≠ 1, the factor 2/pg in the noise formula equals g/(1 − g). -/
theorem noise_prefactor_in_terms_of_filling (g pg : ℝ) (hg : 0 < g) (hne : pg ≠ 0) (hne1 : 1 - g ≠ 0) (epg : pg = 2 * (1 / g - 1)) :
    2 / pg = g / (1 - g) := by
  subst epg
  field_simp

end ExponentAndKernelIdentitiesForA
